import Mathlib

/-!
# Centre-of-mass dipole of an isotopically asymmetric diatomic ion

A molecular ion has two nuclei, with masses MA, MB and equal charges Zn·q0, and Ne electrons of mass m and charge −q0. Its net charge is Qn. Along one axis, xA and xB are the nuclear coordinates, Sr is the sum of the electron coordinates, Ssum that sum measured from the bond midpoint, and Xc the centre of mass of all particles. Mnuc is the total nuclear mass, Mtot includes the electrons, mur = MA·MB/Mnuc is the reduced mass, and kap = (MB−MA)/(2·Mnuc) is the mass asymmetry. The coefficient lam defines the shifted bond coordinate xB−xA−lam·Ssum.

The premises, for an isolated nondegenerate electronic state followed adiabatically, are that Ssum averages to zero by parity, and that a weak uniform field Fz along the axis exerts the force Qc·Fz/2 on each nucleus of a cation with net charge Qc.
-/

open Real

namespace CentreOfMassDipoleOfAn

/-- The centre of mass of nuclei and electrons is displaced from the bond midpoint by (Mnuc·kap·(xB − xA) + m·Ssum)/Mtot. -/
theorem centre_of_mass_relative_to_bond_midpoint (MA MB m Ne xA xB Sr Mnuc Mtot Ssum Xc kap : ℝ) (hMA : 0 < MA) (hMB : 0 < MB)
    (hm : 0 < m) (hNe : 0 < Ne) (eMnuc : Mnuc = MA + MB) (eMtot : Mtot = Mnuc + Ne * m)
    (eSsum : Ssum = Sr - Ne * (xA + xB) / 2) (eXc : Xc = (MA * xA + MB * xB + m * Sr) / Mtot)
    (ekap : kap = (MB - MA) / (2 * Mnuc)) :
    Xc = (xA + xB) / 2 + (Mnuc * kap * (xB - xA) + m * Ssum) / Mtot := by
  subst ekap eXc eSsum eMtot eMnuc
  field_simp
  ring

/-- The difference 1/MA − 1/MB of the inverse nuclear masses equals twice the mass asymmetry divided by the reduced mass. -/
theorem inverse_mass_difference_eq_twice_asymmetry_over_reduced_mass (MA MB Mnuc kap mur : ℝ) (hMA : 0 < MA) (hMB : 0 < MB) (eMnuc : Mnuc = MA + MB)
    (ekap : kap = (MB - MA) / (2 * Mnuc)) (emur : mur = MA * MB / Mnuc) :
    1 / MA - 1 / MB = 2 * kap / mur := by
  subst emur ekap eMnuc
  field_simp

/-- The dipole component of all nuclei and electrons about the centre of mass is the sum of a bond term, −Qn·kap·(Mnuc/Mtot)·(xB − xA), and an electronic term, −(Qn·m/Mtot + q0)·Ssum. -/
theorem dipole_about_centre_of_mass (MA MB m Ne Zn q0 xA xB Sr Mnuc Mtot Qn Ssum Xc kap : ℝ) (hMA : 0 < MA) (hMB : 0 < MB)
    (hm : 0 < m) (hNe : 0 < Ne) (hZn : 0 < Zn) (hq0 : 0 < q0) (eMnuc : Mnuc = MA + MB)
    (eMtot : Mtot = Mnuc + Ne * m) (eQn : Qn = (2 * Zn - Ne) * q0)
    (eSsum : Ssum = Sr - Ne * (xA + xB) / 2) (eXc : Xc = (MA * xA + MB * xB + m * Sr) / Mtot)
    (ekap : kap = (MB - MA) / (2 * Mnuc)) :
    Zn * q0 * (xA - Xc) + Zn * q0 * (xB - Xc) - q0 * (Sr - Ne * Xc) = (-Qn) * kap * (Mnuc / Mtot) * (xB - xA) - (q0 + Qn * m / Mtot) * Ssum := by
  subst ekap eXc eSsum eQn eMtot eMnuc
  field_simp
  ring

/-- The ratio (MB − MA)/(2·Mtot), which multiplies −Qn·(xB − xA) in the adiabatic dipole, equals the mass asymmetry kap times the factor 1 − Ne·m/Mtot. -/
theorem electron_mass_factor_in_adiabatic_dipole (MA MB m Ne Mnuc Mtot kap : ℝ) (hMA : 0 < MA) (hMB : 0 < MB) (hm : 0 < m) (hNe : 0 < Ne)
    (eMnuc : Mnuc = MA + MB) (eMtot : Mtot = Mnuc + Ne * m)
    (ekap : kap = (MB - MA) / (2 * Mnuc)) :
    (MB - MA) / (2 * (MA + MB + Ne * m)) = (1 - Ne * m / Mtot) * kap := by
  subst ekap eMtot eMnuc
  field_simp
  ring

/-- When each nucleus feels the same force Qc·Fz/2, the reduced mass times the resulting acceleration of B relative to A is −Qc·kap·Fz. -/
theorem field_force_on_bond_coordinate (MA MB Qc Fz Mnuc kap mur : ℝ) (hMA : 0 < MA) (hMB : 0 < MB) (hQc : 0 < Qc)
    (hFz : 0 < Fz) (eMnuc : Mnuc = MA + MB) (ekap : kap = (MB - MA) / (2 * Mnuc))
    (emur : mur = MA * MB / Mnuc) :
    mur * (Qc * Fz / (2 * MB) - Qc * Fz / (2 * MA)) = (-Qc) * kap * Fz := by
  subst emur ekap eMnuc
  field_simp
  ring

/-- For lam = kap·m/(mur + Ne·m/4), the sum lam/m + Ne·lam/(4·mur) equals kap/mur. The difference of these two sides is the coefficient of the kinetic cross term between the relative nuclear momentum and the total electron momentum in the shifted coordinates. -/
theorem bond_coordinate_shift_cancels_kinetic_cross_coefficient (MA MB m Ne Mnuc kap mur lam : ℝ) (hMA : 0 < MA) (hMB : 0 < MB) (hm : 0 < m)
    (hNe : 0 < Ne) (eMnuc : Mnuc = MA + MB) (ekap : kap = (MB - MA) / (2 * Mnuc))
    (emur : mur = MA * MB / Mnuc) (elam : lam = kap * m / (mur + Ne * m / 4)) :
    lam / m + Ne * lam / (4 * mur) = kap / mur := by
  subst elam emur ekap eMnuc
  field_simp

/-- Adding half the total electron mass, Ne·m/2, to each nucleus turns the mass asymmetry into (MB − MA)/(2·Mtot). -/
theorem mass_asymmetry_with_equally_shared_electron_mass (MA MB m Ne Mnuc Mtot : ℝ) (hMA : 0 < MA) (hMB : 0 < MB) (hm : 0 < m) (hNe : 0 < Ne)
    (eMnuc : Mnuc = MA + MB) (eMtot : Mtot = Mnuc + Ne * m) :
    (MB + Ne * m / 2 - (MA + Ne * m / 2)) / (2 * (MA + Ne * m / 2 + (MB + Ne * m / 2))) = (MB - MA) / (2 * Mtot) := by
  subst eMtot eMnuc
  ring

end CentreOfMassDipoleOfAn
